import Mathlib

/-!
# Annihilation of carbon interstitials and vacancies in 4H-SiC

Carbon interstitials and carbon vacancies in 4H-SiC annihilate irreversibly in pairs during an anneal. Both populations are uniform and well mixed, no other reaction or sink acts, and the rate constant does not change. Interstitials are in excess.

In vacancy_density_satisfies_rate_equation, s is the annealing time, q the rate constant of annihilation, v the initial vacancy density and y the constant excess of the interstitial density over the vacancy density, so that v + y is the initial interstitial density.

In inward_current_around_absorbing_sphere, the same letters describe steady diffusion towards a capture sphere: s is the distance from its centre, q the sum of the two defect diffusivities, v the defect density far from the sphere and y the capture radius.
-/

open Real

namespace AnnihilationOfCarbonInterstitialsAndVacancies

/-- The vacancy density V(s) = y v/[(v + y) exp(q y s) − v] satisfies the rate equation dV/ds = −q V (V + y). -/
theorem vacancy_density_satisfies_rate_equation (s q v y : ℝ) (hs : 0 < s) (hq : 0 < q) (hv : 0 < v) (hy : 0 < y)
    (hne : (v + y) * exp (q * y * s) - v ≠ 0) :
    deriv (fun s ↦ y * v / ((v + y) * exp (q * y * s) - v)) s = (-q) * (y * v / ((v + y) * exp (q * y * s) - v)) * (y * v / ((v + y) * exp (q * y * s) - v) + y) := by
  have hder : HasDerivAt (fun s ↦ y * v / ((v + y) * exp (q * y * s) - v)) _ s :=
    (hasDerivAt_const _ (y * v)).fun_div ((((hasDerivAt_id' _).const_mul (q * y)).exp.const_mul (v + y)).sub_const v) hne
  rw [hder.deriv]
  grind

/-- For the density profile v (1 − y/s), the inward diffusion current through a spherical surface of radius s is 4π y q v, whatever the value of s. -/
theorem inward_current_around_absorbing_sphere (s q v y : ℝ) (hs : 0 < s) (hq : 0 < q) (hv : 0 < v) (hy : 0 < y) :
    4 * π * s ^ 2 * q * deriv (fun s ↦ v * (1 - y / s)) s = 4 * π * y * q * v := by
  have hder : HasDerivAt (fun s ↦ v * (1 - y / s)) _ s :=
    (((hasDerivAt_const _ y).fun_div (hasDerivAt_id' _) (by positivity)).const_sub 1).const_mul v
  rw [hder.deriv]
  field_simp
  ring

end AnnihilationOfCarbonInterstitialsAndVacancies
